import Mathlib

/-!
# Elastic energy and composition-error sensitivities for a coherent InPSb film on InAs

A coherent InPₓSb₁₋ₓ film on InAs (001) is modelled as a linearly elastic regular solution in exchange equilibrium with vapour. Its cubic elastic constants are c11 and c12, its in-plane strain ep; the free surface fixes the normal strain at −2·c12·ep/c11.

Several films have compositions xᵢ, stresses σᵢ and logarithmic P/Sb activity ratios uᵢ, with Σuᵢ = 0. Write Lᵢ = ln(xᵢ/(1−xᵢ)) and [f] = Σuᵢfᵢ. The inferred interaction parameter is W = B−D, where D = RT([u]−[L])/(2[x]) and the strain-energy coefficient is B = −Vh[σ]/[x] (V: molar volume; h: derivative of the logarithmic lattice parameter with respect to x).

For one chosen film, y is its composition and cw its uᵢ. Summing over the other films, pp = Σuⱼxⱼ and aa = [u]−ΣuⱼLⱼ, so [x] = pp+cw·y. Finally, rt is RT (gas constant times temperature) and bb = −Vh[σ].
-/

open Real

namespace ElasticEnergyAndCompositionErrorSensitivities

/-- For positive c11, c12 and ep, the elastic energy density of a cubic film with equal in-plane strains ep and normal strain −2·c12·ep/c11 is M·ep², with biaxial modulus M = c11 + c12 − 2·c12²/c11. -/
theorem elastic_energy_density_eq_biaxial_modulus_mul_strain_sq (c11 c12 ep : ℝ) (hc11 : 0 < c11) (hc12 : 0 < c12) (hep : 0 < ep) :
    c11 * (2 * ep ^ 2 + ((-2) * c12 * ep / c11) ^ 2) / 2 + c12 * (ep ^ 2 + 2 * ep * ((-2) * c12 * ep / c11)) = (c11 + c12 - 2 * c12 ^ 2 / c11) * ep ^ 2 := by
  field_simp
  ring

/-- For positive c11, c12 and ep, the in-plane stress of a cubic film with equal in-plane strains ep and normal strain −2·c12·ep/c11 is M·ep, with M = c11 + c12 − 2·c12²/c11. -/
theorem in_plane_stress_eq_biaxial_modulus_mul_strain (c11 c12 ep : ℝ) (hc11 : 0 < c11) (hc12 : 0 < c12) (hep : 0 < ep) :
    c11 * ep + c12 * ep + c12 * ((-2) * c12 * ep / c11) = (c11 + c12 - 2 * c12 ^ 2 / c11) * ep := by
  ring

/-- The derivative of the inferred interaction parameter W = B − D with respect to one film's composition y, with the other readings fixed, is cw·(RT/(2y(1−y)) − W)/[x]. This is stated for positive y, rt, pp, aa, cw and bb, with y ≠ 1. -/
theorem deriv_inferred_interaction_parameter_wrt_composition_reading (y rt pp aa cw bb : ℝ) (hy : 0 < y) (hrt : 0 < rt) (hpp : 0 < pp) (haa : 0 < aa)
    (hcw : 0 < cw) (hbb : 0 < bb) (hne : 1 - y ≠ 0) (hne1 : 2 * y * (1 - y) ≠ 0) :
    deriv (fun y ↦ (bb - rt * (aa - cw * log (y / (1 - y))) / 2) / (pp + cw * y)) y = cw * (rt / (2 * y * (1 - y)) - (bb - rt * (aa - cw * log (y / (1 - y))) / 2) / (pp + cw * y)) / (pp + cw * y) := by
  have hder : HasDerivAt (fun y ↦ (bb - rt * (aa - cw * log (y / (1 - y))) / 2) / (pp + cw * y)) _ y :=
    ((((((((hasDerivAt_id' _).fun_div ((hasDerivAt_id' _).const_sub 1) hne).log (by positivity)).const_mul cw).const_sub aa).const_mul rt).div_const 2).const_sub bb).fun_div (((hasDerivAt_id' _).const_mul cw).const_add pp) (by positivity)
  rw [hder.deriv]
  field_simp
  ring

end ElasticEnergyAndCompositionErrorSensitivities
